import Mathlib

/-!
# Wavelength–energy Jacobian, Gaussian peak shifts and forms of Planck's law

Changing a spectrum's variable multiplies its density by the absolute Jacobian. En is photon energy, lam vacuum wavelength, nu frequency, hs Planck's constant and cs the speed of light, so En = hs·nu = hs·cs/lam. Photon rate density is power density divided by En.

A Gaussian band has power per unit energy proportional to exp(−(En−Ec)²/(2·sg²)), with centre Ec and standard deviation sg. Weighted by En^mw with mw > 0 (1 for photons per wavelength, 2 for power per wavelength), it peaks at En/Ec = (1+√(1+4·mw·q))/2, where q = sg²/Ec².

For a black surface, Planck's law is taken as given: the power per unit area and photon energy is 2π·En³/(hs³·cs²·(exp(x)−1)), where x = En/kTs and kTs is Boltzmann's constant times the temperature. A density proportional to xᵖ/(exp(x)−1) is stationary where x/(1−exp(−x)) = p.
-/

open Real

namespace WavelengthEnergyJacobianGaussianPeakShifts

/-- Minus the derivative of the wavelength hs·cs/En with respect to the photon energy equals the squared wavelength divided by hs·cs. -/
theorem wavelength_energy_jacobian (En hs cs : ℝ) (hEn : 0 < En) (hhs : 0 < hs) (hcs : 0 < cs) :
    -deriv (fun En ↦ hs * cs / En) En = (hs * cs / En) ^ 2 / (hs * cs) := by
  have hder : HasDerivAt (fun En ↦ hs * cs / En) _ En :=
    (hasDerivAt_const _ (hs * cs)).fun_div (hasDerivAt_id' _) (by positivity)
  rw [hder.deriv]
  field_simp
  ring

/-- For mw > 0, the ratio of peak energy to band centre, (1 + √(1 + 4·mw·q))/2, has derivative mw with respect to the squared fractional width q at q = 0. -/
theorem gaussian_peak_ratio_slope_at_zero_width (mw : ℝ) (hmw : 0 < mw) :
    deriv (fun q ↦ (1 + √(1 + 4 * mw * q)) / 2) 0 = mw := by
  have hder : HasDerivAt (fun q ↦ (1 + √(1 + 4 * mw * q)) / 2) _ 0 :=
    (((((hasDerivAt_id' _).const_mul (4 * mw)).const_add 1).sqrt (by positivity)).const_add 1).div_const 2
  rw [hder.deriv]
  simp
  ring

/-- For a Gaussian band, the logarithm of the photon rate per unit energy is −ln(En) − (En − Ec)²/(2·sg²) up to a constant. Its derivative with respect to En is −(En² − Ec·En + sg²)/(En·sg²). -/
theorem gaussian_photon_density_log_derivative (En Ec sg : ℝ) (hEn : 0 < En) (hEc : 0 < Ec) (hsg : 0 < sg) :
    deriv (fun En ↦ (-log En) - (En - Ec) ^ 2 / (2 * sg ^ 2)) En = (-(En ^ 2 - Ec * En + sg ^ 2)) / (En * sg ^ 2) := by
  have hder : HasDerivAt (fun En ↦ (-log En) - (En - Ec) ^ 2 / (2 * sg ^ 2)) _ En :=
    ((hasDerivAt_id' _).log (by positivity)).fun_neg.fun_sub ((((hasDerivAt_id' _).sub_const Ec).fun_pow 2).div_const (2 * sg ^ 2))
  rw [hder.deriv]
  field_simp
  ring

/-- Planck's power per unit energy at En = hs·nu, multiplied by the Jacobian hs, equals the power per unit frequency 2π·hs·nu³/(cs²·(exp(hs·nu/kTs) − 1)). -/
theorem planck_power_per_frequency (hs cs kTs nu : ℝ) (hhs : 0 < hs) (hcs : 0 < cs) (hkTs : 0 < kTs) (hnu : 0 < nu)
    (hne : hs ^ 3 * cs ^ 2 * (exp (hs * nu / kTs) - 1) ≠ 0)
    (hne1 : cs ^ 2 * (exp (hs * nu / kTs) - 1) ≠ 0) :
    2 * π * (hs * nu) ^ 3 / (hs ^ 3 * cs ^ 2 * (exp (hs * nu / kTs) - 1)) * hs = 2 * π * hs * nu ^ 3 / (cs ^ 2 * (exp (hs * nu / kTs) - 1)) := by
  field_simp

/-- Planck's power per unit energy at En = hs·cs/lam, multiplied by the Jacobian −dEn/dlam, equals the power per unit wavelength 2π·hs·cs²/(lam⁵·(exp(hs·cs/(lam·kTs)) − 1)). -/
theorem planck_power_per_wavelength (lam hs cs kTs : ℝ) (hlam : 0 < lam) (hhs : 0 < hs) (hcs : 0 < cs) (hkTs : 0 < kTs)
    (hne : hs ^ 3 * cs ^ 2 * (exp (hs * cs / lam / kTs) - 1) ≠ 0)
    (hne1 : lam ^ 5 * (exp (hs * cs / (lam * kTs)) - 1) ≠ 0) :
    2 * π * (hs * cs / lam) ^ 3 / (hs ^ 3 * cs ^ 2 * (exp (hs * cs / lam / kTs) - 1)) * (-deriv (fun lam ↦ hs * cs / lam) lam) = 2 * π * hs * cs ^ 2 / (lam ^ 5 * (exp (hs * cs / (lam * kTs)) - 1)) := by
  have hder : HasDerivAt (fun lam ↦ hs * cs / lam) _ lam :=
    (hasDerivAt_const _ (hs * cs)).fun_div (hasDerivAt_id' _) (by positivity)
  rw [hder.deriv]
  field_simp
  ring

/-- The black-body photon rate per unit energy at En = hs·nu, multiplied by the Jacobian hs, equals the photon rate per unit frequency 2π·nu²/(cs²·(exp(hs·nu/kTs) − 1)). -/
theorem planck_photon_rate_per_frequency (hs cs kTs nu : ℝ) (hhs : 0 < hs) (hcs : 0 < cs) (hkTs : 0 < kTs) (hnu : 0 < nu)
    (hne : hs ^ 3 * cs ^ 2 * (exp (hs * nu / kTs) - 1) ≠ 0)
    (hne1 : cs ^ 2 * (exp (hs * nu / kTs) - 1) ≠ 0) :
    2 * π * (hs * nu) ^ 2 / (hs ^ 3 * cs ^ 2 * (exp (hs * nu / kTs) - 1)) * hs = 2 * π * nu ^ 2 / (cs ^ 2 * (exp (hs * nu / kTs) - 1)) := by
  field_simp

/-- The black-body photon rate per unit energy at En = hs·cs/lam, multiplied by the Jacobian −dEn/dlam, equals the photon rate per unit wavelength 2π·cs/(lam⁴·(exp(hs·cs/(lam·kTs)) − 1)). -/
theorem planck_photon_rate_per_wavelength (lam hs cs kTs : ℝ) (hlam : 0 < lam) (hhs : 0 < hs) (hcs : 0 < cs) (hkTs : 0 < kTs)
    (hne : hs ^ 3 * cs ^ 2 * (exp (hs * cs / lam / kTs) - 1) ≠ 0)
    (hne1 : lam ^ 4 * (exp (hs * cs / (lam * kTs)) - 1) ≠ 0) :
    2 * π * (hs * cs / lam) ^ 2 / (hs ^ 3 * cs ^ 2 * (exp (hs * cs / lam / kTs) - 1)) * (-deriv (fun lam ↦ hs * cs / lam) lam) = 2 * π * cs / (lam ^ 4 * (exp (hs * cs / (lam * kTs)) - 1)) := by
  have hder : HasDerivAt (fun lam ↦ hs * cs / lam) _ lam :=
    (hasDerivAt_const _ (hs * cs)).fun_div (hasDerivAt_id' _) (by positivity)
  rw [hder.deriv]
  field_simp
  ring

/-- For x > 0, the left side x/(1 − exp(−x)) of the black-body peak condition has derivative exp(−x)·(exp(x) − 1 − x)/(1 − exp(−x))² with respect to x. -/
theorem planck_peak_condition_derivative (x : ℝ) (hx : 0 < x) (hne : 1 - exp (-x) ≠ 0) (hne1 : (1 - exp (-x)) ^ 2 ≠ 0) :
    deriv (fun x ↦ x / (1 - exp (-x))) x = exp (-x) * (exp x - 1 - x) / (1 - exp (-x)) ^ 2 := by
  have hder : HasDerivAt (fun x ↦ x / (1 - exp (-x))) _ x :=
    (hasDerivAt_id' _).fun_div ((hasDerivAt_id' _).fun_neg.exp.const_sub 1) hne
  rw [hder.deriv]
  simp only [Real.exp_add, Real.exp_sub, Real.exp_neg]
  field_simp

end WavelengthEnergyJacobianGaussianPeakShifts
